import Mathlib

/-!
# Dipole and energy error of a metal slab with potassium on one face

A Cu(100) slab with K on one face is repeated periodically along its normal. The cell is neutral, and the slab is treated as an ideal metal of thickness d. The K layer is a rigid dipole layer with dipole per area m. Lv is the vacuum width from one slab face to the next, K layer included, and e0 is the vacuum permittivity. Periodicity of the potential forces the field m/(e0·Lv) into the open vacuum, and this field induces the dipole per area e0·d·m/(e0·Lv) in the metal.

The energy error is the energy per area of the periodic cell minus that of the same slab with zero vacuum field. At full coverage there are q K atoms per area. With a fixed dipole p per atom and fixed Lv, the error at full coverage is −c·q², where c = p²/(2·e0·Lv).
-/

open Real

namespace DipoleAndEnergyErrorOfA

/-- The dipole per area of the K layer and the dipole per area induced in the metal by the vacuum field add up to m·(1 + d/Lv). -/
theorem total_dipole_eq_layer_dipole_mul_one_add_thickness_div_vacuum_width (m d Lv e0 : ℝ) (hm : 0 < m) (hd : 0 < d) (hLv : 0 < Lv) (he0 : 0 < e0) :
    m + e0 * d * m / (e0 * Lv) = m * (1 + d / Lv) := by
  field_simp

/-- For an energy error proportional to the square of the coverage, the error at full coverage minus that at half coverage, divided by the coverage difference q/2, is 3/2 times the error per K atom at full coverage. -/
theorem error_difference_full_half_coverage_per_added_atom (q c : ℝ) (hq : 0 < q) (hc : 0 < c) :
    ((-c) * q ^ 2 + c * (q / 2) ^ 2) / (q / 2) = 3 / 2 * ((-c) * q ^ 2) / q := by
  ring

end DipoleAndEnergyErrorOfA
